import Mathlib

/-!
# Wedging force and threshold load for cracking under a grinding grit

A grinding grit, modelled as a rigid sharp cone, slides at penetration depth hh through a brittle solid of hardness HH and fracture toughness KK; tt is the tangent of the cone's half-angle. The contact radius is hh·tt and the front half of the cone carries the load, so the normal load is P = (π/2)·tt²·HH·hh².

The plastic zone wedges open a half-penny crack, treated as a full circular crack by mirroring it in the surface. The wedge is a uniform pressure p = kk·HH on the crack faces within the radius b = be·hh·tt, where kk and be are dimensionless constants. In this model the stress intensity factor peaks at 2p√(b/π), which equals KK at the threshold penetration h* = π·KK²/(4·kk²·HH²·be·tt). The theorems take these expressions as given, with all quantities positive.
-/

open Real

namespace WedgingForceAndThresholdLoadFor

/-- The opening force π·b²·p on one face of the mirrored crack equals 2·be²·kk times the normal load P on the grit. -/
theorem wedging_force_proportional_to_grit_load (tt hh HH kk be : ℝ) (htt : 0 < tt) (hhh : 0 < hh) (hHH : 0 < HH) (hkk : 0 < kk)
    (hbe : 0 < be) :
    π * (be * hh * tt) ^ 2 * kk * HH = 2 * be ^ 2 * kk * (π / 2 * tt ^ 2 * HH * hh ^ 2) := by
  ring

/-- At the threshold penetration h*, the normal load on the grit equals π³·KK⁴/(32·kk⁴·be²·HH³). -/
theorem grit_load_at_threshold_penetration (tt HH kk be KK : ℝ) (htt : 0 < tt) (hHH : 0 < HH) (hkk : 0 < kk) (hbe : 0 < be)
    (hKK : 0 < KK) :
    π / 2 * tt ^ 2 * HH * (π * KK ^ 2 / (4 * kk ^ 2 * HH ^ 2 * be * tt)) ^ 2 = π ^ 3 * KK ^ 4 / (32 * kk ^ 4 * be ^ 2 * HH ^ 3) := by
  field_simp
  ring

end WedgingForceAndThresholdLoadFor
